import Mathlib

/-!
# Mean access delay from periodic memory refresh

A memory rank is blocked during refreshes that follow a fixed periodic schedule. A request that finds the rank blocked waits until the blocked window ends; any other request starts at once. Requests do not delay one another. The mean delay is taken over all requests, including those that do not wait.

The gaps between requests are exponentially distributed, and x is the request rate times the period of the refresh pattern. The probability density of a request's arrival phase, multiplied by that period, lies between x/(eˣ − 1) and x/(1 − e⁻ˣ).

For the mean delays the phase is uniform. B1, B2 and B3 are the lengths of three blocked windows in a pattern of period P. For equal refreshes, B is the time one refresh blocks the rank, T the refresh interval from start to start, and m the number of refreshes in a group, which repeats with period m·T.
-/

open Real

namespace MeanAccessDelayFromPeriodicMemory

/-- The upper and lower bounds on the phase density times the period differ by exactly x, the request rate times the period. -/
theorem phase_density_bounds_differ_by_x (x : ℝ) (hx : 0 < x) (hne : 1 - exp (-x) ≠ 0) (hne1 : exp x - 1 ≠ 0) :
    x / (1 - exp (-x)) - x / (exp x - 1) = x := by
  simp only [Real.exp_add, Real.exp_sub, Real.exp_neg]
  field_simp

/-- Merging three separate blocked windows into one of the same total length raises the mean delay by the sum of the pairwise products of their lengths, divided by the period. -/
theorem mean_delay_increase_from_merging_three_windows (P B1 B2 B3 : ℝ) (hP : 0 < P) (hB1 : 0 < B1) (hB2 : 0 < B2) (hB3 : 0 < B3) :
    (B1 + B2 + B3) ^ 2 / (2 * P) - (B1 ^ 2 + B2 ^ 2 + B3 ^ 2) / (2 * P) = (B1 * B2 + B1 * B3 + B2 * B3) / P := by
  ring

/-- The mean delay for separate refreshes, B²/(2T), plus B²/(mT) for each of the m(m − 1)/2 pairs in a group, equals m·B²/(2T), the mean delay for refreshes issued back to back in groups of m. -/
theorem grouped_mean_delay_eq_separate_plus_pair_terms (B T m : ℝ) (hB : 0 < B) (hT : 0 < T) (hm : 0 < m) :
    B ^ 2 / (2 * T) + m * (m - 1) / 2 * B ^ 2 / (m * T) = m * B ^ 2 / (2 * T) := by
  field_simp
  ring

end MeanAccessDelayFromPeriodicMemory
